import Mathlib

/-!
# Electrostriction from reorienting defect dipoles

Independent defects in a stress-free crystal carry an electric dipole p and an axial elastic dipole, both along a unit vector n. All allowed orientations have equal energy without field; a field E adds −pE·m, m being the component of n along E. In units of defect concentration times elastic anisotropy, the strain along E is ⟨m²⟩ − 1/3.

u is pE/(kT), with E the amplitude if the field alternates. f6 is this reduced strain for six cube-axis orientations, E along [001]. For eight cube diagonals, e1, e2, e3 are the components of the field direction e, and m4 is the zero-field mean of (n·e)⁴.

The hopping theorems take the diagonals with E along [111]. Each hop flips the sign of one component of n, at zero-field rate w, over a midway barrier; s is the mean sign, h = pE/(3kT), t time, om the angular frequency. sp and st are s for a switched-on and a weak alternating field.
-/

open Real

namespace ElectrostrictionFromReorientingDefectDipoles

/-- For six cube-axis orientations with Boltzmann weights, the reduced strain along the field equals 2(cosh u − 1) / (3(cosh u + 2)). -/
theorem six_axis_longitudinal_strain (u f6 : ℝ) (hu : 0 < u) (ef6 : f6 = (exp u + exp (-u)) / (exp u + exp (-u) + 4) - 1 / 3) :
    f6 = 2 * (cosh u - 1) / (3 * (cosh u + 2)) := by
  subst ef6
  simp only [Real.sinh_eq, Real.cosh_eq, Real.tanh_eq_sinh_div_cosh]
  field_simp
  ring

/-- For the six cube-axis orientations, the reduced strain across the field is minus one half of the reduced strain along it. -/
theorem six_axis_transverse_strain_eq_neg_half_longitudinal (u f6 : ℝ) (hu : 0 < u) (ef6 : f6 = (exp u + exp (-u)) / (exp u + exp (-u) + 4) - 1 / 3) :
    2 / (exp u + exp (-u) + 4) - 1 / 3 = (-f6) / 2 := by
  subst ef6
  field_simp
  ring

/-- For the eight cube diagonals, half the zero-field variance of (n·e)² equals 2/9 of the sum e1²e2² + e2²e3² + e3²e1². -/
theorem cube_diagonal_weak_field_coefficient (e1 e2 e3 m4 : ℝ) (he1 : 0 < e1) (he2 : 0 < e2) (he3 : 0 < e3)
    (em4 : m4 = ((e1 + e2 + e3) ^ 4 + (e1 + e2 - e3) ^ 4 + (e1 - e2 + e3) ^ 4 + (e1 - e2 - e3) ^ 4) / 36) :
    (m4 - (e1 ^ 2 + e2 ^ 2 + e3 ^ 2) ^ 2 / 9) / 2 = 2 * (e1 ^ 2 * e2 ^ 2 + e2 ^ 2 * e3 ^ 2 + e3 ^ 2 * e1 ^ 2) / 9 := by
  subst em4
  ring

/-- With flip rates w·exp(−h) out of the positive sign and w·exp(h) out of the negative sign, the net rate of change of the mean sign s is 2w(sinh h − s cosh h). -/
theorem net_flip_rate_eq_sinh_cosh_form (h w s : ℝ) (hh : 0 < h) (hw : 0 < w) :
    (-w) * exp (-h) * (1 + s) + w * exp h * (1 - s) = 2 * w * (sinh h - s * cosh h) := by
  simp only [Real.sinh_eq, Real.cosh_eq, Real.tanh_eq_sinh_div_cosh]
  field_simp
  ring

/-- The mean sign tanh h · (1 − exp(−2wt cosh h)) satisfies the hopping rate equation ds/dt = 2w(sinh h − s cosh h) in a constant field. -/
theorem switch_on_response_satisfies_rate_equation (h w t sp : ℝ) (hh : 0 < h) (hw : 0 < w) (ht : 0 < t)
    (esp : sp = tanh h * (1 - exp ((-2) * w * t * cosh h))) :
    deriv (fun t ↦ tanh h * (1 - exp ((-2) * w * t * cosh h))) t = 2 * w * (sinh h - sp * cosh h) := by
  subst esp
  have hder : HasDerivAt (fun t ↦ tanh h * (1 - exp ((-2) * w * t * cosh h))) _ t :=
    ((((hasDerivAt_id' _).const_mul ((-2) * w)).mul_const (cosh h)).exp.const_sub 1).const_mul (tanh h)
  rw [hder.deriv]
  simp only [Real.sinh_eq, Real.cosh_eq, Real.tanh_eq_sinh_div_cosh]
  field_simp
  ring

/-- The stated oscillating mean sign st, with its in-phase and out-of-phase parts, satisfies the linear rate equation ds/dt + 2ws = 2w(u/3) cos(om·t). -/
theorem alternating_response_satisfies_linear_rate_equation (u w om t st : ℝ) (hu : 0 < u) (hw : 0 < w) (hom : 0 < om) (ht : 0 < t)
    (est : st = u / 3 * (cos (om * t) + om / (2 * w) * sin (om * t)) / (1 + om ^ 2 / (4 * w ^ 2))) :
    deriv (fun t ↦ u / 3 * (cos (om * t) + om / (2 * w) * sin (om * t)) / (1 + om ^ 2 / (4 * w ^ 2))) t + 2 * w * st = 2 * w * (u / 3) * cos (om * t) := by
  subst est
  have hder : HasDerivAt (fun t ↦ u / 3 * (cos (om * t) + om / (2 * w) * sin (om * t)) / (1 + om ^ 2 / (4 * w ^ 2))) _ t :=
    ((((hasDerivAt_id' _).const_mul om).cos.fun_add (((hasDerivAt_id' _).const_mul om).sin.const_mul (om / (2 * w)))).const_mul (u / 3)).div_const (1 + om ^ 2 / (4 * w ^ 2))
  rw [hder.deriv]
  field_simp
  ring

end ElectrostrictionFromReorientingDefectDipoles
